import Mathlib

/-!
# London's dispersion coefficient C₆: a wrong substitution and its repair

Two molecules A and B (a model N₂–CO₂ pair) have clamped nuclei, non-degenerate ground states, no permanent dipoles and non-overlapping charge clouds. Their instantaneous dipole–dipole coupling, in second-order perturbation theory and averaged over independent, uniformly weighted orientations, gives the energy −C₆/R⁶ at separation R. The Unsöld closure replaces each molecule's excitation energies by one mean value, ua for A and ub for B. In SI units, with k = 4πε₀, this gives C₆ = 2/(3k²)·S_A·S_B/(ua + ub), where S is a molecule's mean squared ground-state dipole moment.

The symbols va and vb are the polarisability volumes, that is, the SI polarisabilities divided by k. The closure gives S_A = (3/2)·k·va·ua, and likewise for B. Mistaking the volume for the SI polarisability gives the wrong relation S_A = (3/2)·va·ua. The theorems are algebraic steps starting from these expressions, with all variables positive.
-/

open Real

namespace LondonSDispersionCoefficientCA

/-- Inserting the wrong relations S_A = (3/2)·va·ua and S_B = (3/2)·vb·ub into the closure expression for C₆ gives 3/(2k²)·va·vb·ua·ub/(ua + ub). This incorrect coefficient is London's expression with an extra factor 1/k². -/
theorem wrong_substitution_leaves_extra_inverse_k_squared (ua ub va vb k : ℝ) (hua : 0 < ua) (hub : 0 < ub) (hva : 0 < va) (hvb : 0 < vb)
    (hk : 0 < k) :
    2 / (3 * k ^ 2) * (3 / 2 * va * ua) * (3 / 2 * vb * ub) / (ua + ub) = 3 / (2 * k ^ 2) * va * vb * ua * ub / (ua + ub) := by
  ring

/-- When S_A = (3/2)·k·va·ua and S_B = (3/2)·k·vb·ub are inserted into the closure expression for C₆, the factors of k cancel. The result is London's formula, (3/2)·va·vb·ua·ub/(ua + ub). -/
theorem correct_substitution_gives_london_formula (ua ub va vb k : ℝ) (hua : 0 < ua) (hub : 0 < ub) (hva : 0 < va) (hvb : 0 < vb)
    (hk : 0 < k) :
    2 / (3 * k ^ 2) * (3 / 2 * k * va * ua) * (3 / 2 * k * vb * ub) / (ua + ub) = 3 / 2 * va * vb * ua * ub / (ua + ub) := by
  field_simp

/-- For two like molecules, each with polarisability volume va and mean excitation energy ua, London's formula for C₆ reduces to (3/4)·va²·ua. -/
theorem london_formula_for_like_partners (ua va : ℝ) (hua : 0 < ua) (hva : 0 < va) :
    3 / 2 * va * va * ua * ua / (ua + ua) = 3 / 4 * va ^ 2 * ua := by
  field_simp
  ring

end LondonSDispersionCoefficientCA
